import Mathlib

/-!
# Elastic energy and compliance determinant of an orthorhombic crystal

A linear elastic orthorhombic crystal carries normal stresses σ₁, σ₂, σ₃ along its axes. Its Young's moduli E₁, E₂, E₃ are positive. Poisson's ratio νᵢⱼ is minus the strain along j divided by the strain along i under uniaxial stress along i, and reciprocity νᵢⱼ/Eᵢ = νⱼᵢ/Eⱼ is assumed.

The scaled stresses s1, s2, s3 are σᵢ/√Eᵢ. The scaled Poisson's ratios νᵢⱼ√(Eⱼ/Eᵢ) are p for the pair 12, q for 13 and t for 23. Dr is the determinant of the normal-stress block of the compliance matrix, multiplied by E₁E₂E₃. The ratio (1 − t²)/Dr is C₁₁/E₁, where C₁₁ is the stiffness along axis 1 with all other strains held at zero. In the case of equal Young's moduli and equal Poisson's ratios, p is the common Poisson's ratio.
-/

open Real

namespace ElasticEnergyAndComplianceDeterminantOf

/-- If p² ≠ 1, twice the elastic energy density of the normal stresses is a sum of three squares with coefficients 1, 1 − p² and Dr/(1 − p²). -/
theorem twice_energy_density_eq_weighted_squares (s1 s2 s3 p q t Dr : ℝ) (hne : 1 - p ^ 2 ≠ 0)
    (eDr : Dr = 1 - p ^ 2 - q ^ 2 - t ^ 2 - 2 * p * q * t) :
    s1 ^ 2 + s2 ^ 2 + s3 ^ 2 - 2 * p * s1 * s2 - 2 * q * s1 * s3 - 2 * t * s2 * s3 = (s1 - p * s2 - q * s3) ^ 2 + (1 - p ^ 2) * (s2 - (t + p * q) / (1 - p ^ 2) * s3) ^ 2 + Dr / (1 - p ^ 2) * s3 ^ 2 := by
  subst eDr
  field_simp
  ring

/-- The scaled compliance determinant Dr equals (1 − p²)(1 − q²) minus the square of t + pq. -/
theorem scaled_determinant_eq_product_sub_square (p q t Dr : ℝ) (eDr : Dr = 1 - p ^ 2 - q ^ 2 - t ^ 2 - 2 * p * q * t) :
    Dr = (1 - p ^ 2) * (1 - q ^ 2) - (t + p * q) ^ 2 := by
  subst eDr
  ring

/-- For equal Young's moduli and a common Poisson's ratio p, the scaled compliance determinant 1 − 3p² − 2p³ factors into (1 + p)²(1 − 2p). -/
theorem equal_ratio_determinant_factorization (p : ℝ) :
    1 - 3 * p ^ 2 - 2 * p ^ 3 = (1 + p) ^ 2 * (1 - 2 * p) := by
  ring

/-- The difference between the numerator and the denominator of C₁₁/E₁ = (1 − t²)/Dr equals (p + qt)² + q²(1 − t²). -/
theorem clamped_stiffness_numerator_sub_determinant (p q t Dr : ℝ) (eDr : Dr = 1 - p ^ 2 - q ^ 2 - t ^ 2 - 2 * p * q * t) :
    1 - t ^ 2 - Dr = (p + q * t) ^ 2 + q ^ 2 * (1 - t ^ 2) := by
  subst eDr
  ring

end ElasticEnergyAndComplianceDeterminantOf
